import Mathlib

/-!
# Molecular flow through a long, wide slit: hop density and a partial fraction identity

Molecules flow steadily, without meeting one another, between two infinitely wide parallel plates a distance h apart and of length L along the flow. The plates re-emit every molecule diffusely, by the cosine law. In a hop from one plate to the other, u is the displacement along the flow in units of h. Its probability density is Ker = 1/(2(√(1 + u²))³), and the probability that the displacement exceeds u is S(u) = (1 − u/√(1 + u²))/2. The channel length in units of the gap is l = L/h, and sl = √(1 + l²).

The fraction of entering molecules that pass through the slit is bounded below by the integral of 2u²·Ker/(l + u) over u > 0. This integrand is the rational factor u²/((l + u)(1 + u²)) divided by √(1 + u²).
-/

open Real

namespace MolecularFlowThroughALongWide

/-- For u > 0, minus the derivative with respect to u of the tail probability S(u) = (1 − u/√(1 + u²))/2 equals the hop density Ker. -/
theorem neg_deriv_tail_probability_eq_hop_density (u Ker : ℝ) (hu : 0 < u) (eKer : Ker = 1 / (2 * (√(1 + u ^ 2)) ^ 3)) :
    -deriv (fun u ↦ (1 - u / √(1 + u ^ 2)) / 2) u = Ker := by
  subst eKer
  have hder : HasDerivAt (fun u ↦ (1 - u / √(1 + u ^ 2)) / 2) _ u :=
    (((hasDerivAt_id' _).fun_div ((((hasDerivAt_id' _).fun_pow 2).const_add 1).sqrt (by positivity)) (by positivity)).const_sub 1).div_const 2
  rw [hder.deriv]
  field_simp
  rw [Real.sq_sqrt (by positivity)]
  ring

/-- For u > 0 and l > 0, the rational factor u²/((l + u)(1 + u²)) in the integrand of the lower bound on transmission has the partial fraction decomposition [l²/(l + u) + (u − l)/(1 + u²)]/sl². -/
theorem lower_bound_rational_factor_partial_fractions (u l sl : ℝ) (hu : 0 < u) (hl : 0 < l) (esl : sl = √(1 + l ^ 2)) :
    u ^ 2 / ((l + u) * (1 + u ^ 2)) = (l ^ 2 / (l + u) + (u - l) / (1 + u ^ 2)) / sl ^ 2 := by
  subst esl
  field_simp
  rw [Real.sq_sqrt (by positivity)]
  ring

end MolecularFlowThroughALongWide
